import Mathlib

/-!
# Jastrow kinetic energy and Coulomb energy per mode of an electron gas

Electrons of mass m and density dn = n fill a periodic cell with a uniform neutralizing background, modelling bcc lithium. The trial function is a product of plane-wave determinants and a Jastrow factor with Fourier coefficients uₖ. In the random-phase approximation, density fluctuations are independent Gaussian variables, and the structure factor Sₖ obeys 1/Sₖ = 1/S₀ + 2n·uₖ.

Here s0 = S₀ is the free-electron structure factor: 3k/(4kf) − k³/(16kf³) below k = 2kf and 1 above, with kf the Fermi wave number. Further, zz = 1/Sₖ, ek = ħ²k²/(2m), and om = ħωₚ is the plasmon energy, with ωₚ² = ne²/(ε₀m). Thus uₖ = (zz − 1/s0)/(2·dn).

Each wave vector k ≠ 0 contributes the Jastrow kinetic energy tₖ = n²·ek·uₖ²·Sₖ and the Coulomb term wₖ = n·vₖ·Sₖ/2 = om²/(4·ek·zz), where vₖ = e²/(ε₀k²). These expressions are taken as given.
-/

open Real

namespace JastrowKineticEnergyAndCoulombEnergy

/-- For kf > 0, the expression 3k/(4kf) − k³/(16kf³) for the free-electron structure factor equals 1 at k = 2kf, matching its value above 2kf. -/
theorem free_structure_factor_eq_one_at_twice_fermi_wave_number (kf : ℝ) (hkf : 0 < kf) :
    3 * (2 * kf) / (4 * kf) - (2 * kf) ^ 3 / (16 * kf ^ 3) = 1 := by
  field_simp
  ring

/-- For positive om, dn, s0, zz and ek, the sum tₖ + wₖ of the Jastrow kinetic energy and the Coulomb term of one wave vector equals (ek/4)·[zz − 2/s0 + (1/s0² + (om/ek)²)/zz]. -/
theorem mode_energy_in_terms_of_inverse_structure_factor (om dn s0 zz ek : ℝ) (hom : 0 < om) (hdn : 0 < dn) (hs0 : 0 < s0) (hzz : 0 < zz)
    (hek : 0 < ek) :
    dn ^ 2 * ek * ((zz - 1 / s0) / (2 * dn)) ^ 2 / zz + om ^ 2 / (4 * ek * zz) = ek / 4 * (zz - 2 / s0 + (1 / s0 ^ 2 + (om / ek) ^ 2) / zz) := by
  field_simp
  ring

end JastrowKineticEnergyAndCoulombEnergy
